import Mathlib

/-!
# The dopant tail in silicon CVD after the dopant supply is shut off

A silicon film with nn atoms per volume grows at rate RR (RA, RB in two runs). Dopant covers a fraction θ of its NN surface sites per area. Per area and time, the gas supplies SS dopant atoms, ka·nn·RR·θ are buried and stay immobile, and kk·NN·θ desorb; ka is the ratio of buried dopant fraction to θ, kk the desorption rate constant. The dopant valve closes at time t = 0, at steady coverage th0; z is the thickness grown since, c(z) the buried concentration. The burial length is lm = NN/(ka·nn), and the tail length DD is defined by 1/DD = 1/lm + kk/RR. In one variant the supply decays exponentially instead of stopping suddenly; ll is RR times its decay time. In another, dopant desorbs in pairs, with atom flux k₂·NN·θ² instead, and gg = k₂·th0·lm/RR.
-/

open Real

namespace TheDopantTailInSiliconCvd

/-- At the coverage θ = SS/(NN·(RR/lm + kk)), with lm = NN/(ka·nn), the burial and desorption fluxes add up to the supply SS. -/
theorem steady_coverage_balances_supply (NN nn ka kk RR SS : ℝ) (hNN : 0 < NN) (hnn : 0 < nn) (hka : 0 < ka) (hkk : 0 < kk)
    (hRR : 0 < RR) (hSS : 0 < SS) :
    (ka * nn * RR + kk * NN) * SS / (NN * (RR / (NN / (ka * nn)) + kk)) = SS := by
  field_simp

/-- For t > 0, the coverage θ = th0·exp(−RR·t·(ka·nn/NN + kk/RR)) satisfies the surface balance without supply, NN·dθ/dt = −(ka·nn·RR + kk·NN)·θ. -/
theorem exponential_coverage_solves_balance_without_supply (t NN nn ka kk RR th0 : ℝ) (ht : 0 < t) (hNN : 0 < NN) (hnn : 0 < nn) (hka : 0 < ka)
    (hkk : 0 < kk) (hRR : 0 < RR) (hth0 : 0 < th0) :
    NN * deriv (fun t ↦ th0 * exp ((-RR) * t * (ka * nn / NN + kk / RR))) t = (-(ka * nn * RR + kk * NN)) * th0 * exp ((-RR) * t * (ka * nn / NN + kk / RR)) := by
  have hder : HasDerivAt (fun t ↦ th0 * exp ((-RR) * t * (ka * nn / NN + kk / RR))) _ t :=
    (((hasDerivAt_id' _).const_mul (-RR)).mul_const (ka * nn / NN + kk / RR)).exp.const_mul th0
  rw [hder.deriv]
  field_simp

/-- The tail length 1/(1/lm + kk/RR) equals lm·RR/(RR + kk·lm). -/
theorem tail_length_as_function_of_growth_rate (kk RR lm : ℝ) (hkk : 0 < kk) (hRR : 0 < RR) (hlm : 0 < lm) :
    1 / (1 / lm + kk / RR) = lm * RR / (RR + kk * lm) := by
  field_simp

/-- At fixed kk and lm, the sensitivity of the tail length to the growth rate, RR·d(ln DD)/dRR, equals kk·lm/(RR + kk·lm). -/
theorem logarithmic_sensitivity_of_tail_length_to_growth_rate (kk RR lm : ℝ) (hkk : 0 < kk) (hRR : 0 < RR) (hlm : 0 < lm) :
    RR * deriv (fun RR ↦ log (1 / (1 / lm + kk / RR))) RR = kk * lm / (RR + kk * lm) := by
  have hder : HasDerivAt (fun RR ↦ log (1 / (1 / lm + kk / RR))) _ RR :=
    ((hasDerivAt_const _ 1).fun_div (((hasDerivAt_const _ kk).fun_div (hasDerivAt_id' _) (by positivity)).const_add (1 / lm)) (by positivity)).log (by positivity)
  rw [hder.deriv]
  field_simp
  ring

/-- For two runs at different rates RA and RB with the same kk and lm, the difference of the inverse tail lengths divided by the difference of the inverse rates equals kk. -/
theorem desorption_constant_from_two_growth_rates (kk lm RA RB : ℝ) (hkk : 0 < kk) (hlm : 0 < lm) (hRA : 0 < RA) (hRB : 0 < RB)
    (hne : 1 / RA - 1 / RB ≠ 0) :
    (1 / lm + kk / RA - (1 / lm + kk / RB)) / (1 / RA - 1 / RB) = kk := by
  grind

/-- For two runs at different rates RA and RB with the same kk and lm, the growth rate over the tail length in run B, minus that in run A, all divided by RB − RA, equals 1/lm. -/
theorem inverse_burial_length_from_two_growth_rates (kk lm RA RB : ℝ) (hkk : 0 < kk) (hlm : 0 < lm) (hRA : 0 < RA) (hRB : 0 < RB)
    (hne : RB - RA ≠ 0) :
    (RB * (1 / lm + kk / RB) - RA * (1 / lm + kk / RA)) / (RB - RA) = 1 / lm := by
  field_simp
  ring

/-- For DD ≠ ll and z > 0, the profile u = (DD·exp(−z/DD) − ll·exp(−z/ll))/(DD − ll) satisfies du/dz = (exp(−z/ll) − u)/DD. This is the balance for u = c(z)/c(0) with an exponentially decaying supply. -/
theorem two_exponential_profile_solves_balance_with_decaying_supply (z DD ll : ℝ) (hz : 0 < z) (hDD : 0 < DD) (hll : 0 < ll) (hne : DD - ll ≠ 0) :
    deriv (fun z ↦ (DD * exp ((-z) / DD) - ll * exp ((-z) / ll)) / (DD - ll)) z = (exp ((-z) / ll) - (DD * exp ((-z) / DD) - ll * exp ((-z) / ll)) / (DD - ll)) / DD := by
  have hder : HasDerivAt (fun z ↦ (DD * exp ((-z) / DD) - ll * exp ((-z) / ll)) / (DD - ll)) _ z :=
    ((((hasDerivAt_id' _).fun_neg.div_const DD).exp.const_mul DD).fun_sub (((hasDerivAt_id' _).fun_neg.div_const ll).exp.const_mul ll)).div_const (DD - ll)
  rw [hder.deriv]
  field_simp
  ring

/-- For z > 0, the profile u = 1/((1 + gg)·exp(z/lm) − gg) satisfies du/dz = −u/lm − gg·u²/lm. This is the balance for u = c(z)/c(0) with burial and pair desorption after a sudden shut-off. -/
theorem pair_desorption_profile_solves_second_order_balance (z lm gg : ℝ) (hz : 0 < z) (hlm : 0 < lm) (hgg : 0 < gg)
    (hne : (1 + gg) * exp (z / lm) - gg ≠ 0) (hne1 : lm * ((1 + gg) * exp (z / lm) - gg) ≠ 0)
    (hne2 : lm * ((1 + gg) * exp (z / lm) - gg) ^ 2 ≠ 0) :
    deriv (fun z ↦ 1 / ((1 + gg) * exp (z / lm) - gg)) z = (-1) / (lm * ((1 + gg) * exp (z / lm) - gg)) - gg / (lm * ((1 + gg) * exp (z / lm) - gg) ^ 2) := by
  have hder : HasDerivAt (fun z ↦ 1 / ((1 + gg) * exp (z / lm) - gg)) _ z :=
    (hasDerivAt_const _ 1).fun_div ((((hasDerivAt_id' _).div_const lm).exp.const_mul (1 + gg)).sub_const gg) hne
  rw [hder.deriv]
  field_simp
  ring

end TheDopantTailInSiliconCvd
